import Mathlib

/-!
# Quadratic free-energy terms of the ions and the solvent at a planar electrode

A planar metal electrode faces a polarisable solvent containing an ideal solution of monovalent ions. Electrostatics is Gaussian and the elementary charge is 1.

Tk is the thermal energy k_BT, and cc is the bulk number density of ions of each sign. To second order, a local density deviation δc₊ or δc₋ costs the free energy Tk·δc±²/(2·cc) per volume. The ionic charge density is rho = δc₊ − δc₋, and mm = δc₊ + δc₋ is the total excess ion density, so δc± = (mm ± rho)/2.

DD is the electric displacement and PP the solvent polarisation, both normal to the surface, so the electric field is DD − 4π·PP. The local susceptibility is chi > 0, and the permittivity is ε = 1 + 4π·chi. The field contributes (DD − 4π·PP)²/(8π) to the free-energy density, and polarising the solvent is assumed to cost PP²/(2·chi).
-/

open Real

namespace QuadraticFreeEnergyTermsOfThe

/-- The second-order free-energy cost of cations and anions together, with density deviations (mm ± rho)/2, equals Tk·(rho² + mm²)/(4·cc), with no cross term between the charge density and the total excess density. -/
theorem ionic_cost_splits_into_charge_and_total_density_terms (cc Tk rho mm : ℝ) (hcc : 0 < cc) (hTk : 0 < Tk) :
    Tk * ((mm + rho) ^ 2 + (mm - rho) ^ 2) / (8 * cc) = Tk * (rho ^ 2 + mm ^ 2) / (4 * cc) := by
  ring

/-- For positive susceptibility, the field energy density plus the cost of polarising the solvent equals DD²/(8π·ε) plus the square term (ε/(2·chi))·(PP − chi·DD/ε)², where ε = 1 + 4π·chi. -/
theorem field_plus_polarisation_energy_completed_square (chi DD PP : ℝ) (hchi : 0 < chi) :
    (DD - 4 * π * PP) ^ 2 / (8 * π) + PP ^ 2 / (2 * chi) = DD ^ 2 / (8 * π * (1 + 4 * π * chi)) + (1 + 4 * π * chi) / (2 * chi) * (PP - chi * DD / (1 + 4 * π * chi)) ^ 2 := by
  field_simp
  ring

end QuadraticFreeEnergyTermsOfThe
